import Mathlib

/-!
# Umbrella integration in a harmonic well: the window estimate and neighbouring windows

Umbrella integration reconstructs a free-energy profile F along a coordinate x, here an O–H bond extension. Sampling is classical and canonical at thermal energy th = k_BT. Take F = kf·x²/2, the harmonic part of a cubic well, with force constant kf. A window adds the spring energy ku·(x − xs)²/2, with spring constant ku and centre xs, giving the total U. Neglecting walls, its density, proportional to exp(−U/th), is Gaussian with mean m = ku·xs/(kf + ku) and variance v = th/(kf + ku). The window estimates dF/dx as th·(x − m)/v − ku·(x − xs). For two neighbouring windows, dd is the distance between their means (not their spring centres), and t is a point's distance from the midpoint between these means. All variables, including x and xs, are assumed positive.
-/

open Real

namespace UmbrellaIntegrationInAHarmonicWell

/-- For the harmonic well plus the umbrella spring, the slope dU/dx divided by the thermal energy equals (x − m)/v, with m = ku·xs/(kf + ku) and v = th/(kf + ku). -/
theorem biased_harmonic_slope_in_gaussian_form (x xs kf ku th : ℝ) (hx : 0 < x) (hxs : 0 < xs) (hkf : 0 < kf) (hku : 0 < ku)
    (hth : 0 < th) :
    deriv (fun x ↦ kf * x ^ 2 / 2 + ku * (x - xs) ^ 2 / 2) x / th = (x - ku * xs / (kf + ku)) / (th / (kf + ku)) := by
  have hder : HasDerivAt (fun x ↦ kf * x ^ 2 / 2 + ku * (x - xs) ^ 2 / 2) _ x :=
    ((((hasDerivAt_id' _).fun_pow 2).const_mul kf).div_const 2).fun_add (((((hasDerivAt_id' _).sub_const xs).fun_pow 2).const_mul ku).div_const 2)
  rw [hder.deriv]
  field_simp
  ring

/-- With m = ku·xs/(kf + ku) and v = th/(kf + ku), the window's estimate th·(x − m)/v − ku·(x − xs) equals the true slope of the harmonic profile kf·x²/2. -/
theorem window_estimate_exact_for_harmonic_well (x xs kf ku th : ℝ) (hx : 0 < x) (hxs : 0 < xs) (hkf : 0 < kf) (hku : 0 < ku)
    (hth : 0 < th) :
    th * (x - ku * xs / (kf + ku)) / (th / (kf + ku)) - ku * (x - xs) = deriv (fun x ↦ kf * x ^ 2 / 2) x := by
  have hder : HasDerivAt (fun x ↦ kf * x ^ 2 / 2) _ x :=
    (((hasDerivAt_id' _).fun_pow 2).const_mul kf).div_const 2
  rw [hder.deriv]
  field_simp
  ring

/-- At a distance t from the midpoint between two window means that are dd apart, the squared distance to the farther mean exceeds that to the nearer mean by 2·dd·t. -/
theorem difference_of_squared_distances_to_window_means (dd t : ℝ) (hdd : 0 < dd) (ht : 0 < t) :
    (dd / 2 + t) ^ 2 - (dd / 2 - t) ^ 2 = 2 * dd * t := by
  ring

end UmbrellaIntegrationInAHarmonicWell
